import Mathlib

/-!
# SiH₃ yield in the successive abstraction of hydrogen from silane by fluorine atoms

Fluorine atoms react by SiH₄ + F → SiH₃ + HF (rate coefficient k₁) and SiH₃ + F → SiH₂ + HF (k₂) in steady plug flow at constant temperature and pressure. Mixing at the inlet is complete, no SiH₃ enters, and nothing else forms or removes SiH₄ or SiH₃.

Here q = k₂/k₁ is positive and differs from 1, and x = k₁∫[F]dt is the dimensionless exposure since the inlet. As fractions of the inlet SiH₄ density, SiH₄ is exp(−x) and SiH₃ is (exp(−x) − exp(−q·x))/(q − 1). The peak SiH₃ yield is q^(−q/(q − 1)), provided the exposure reaches the maximum.

For the particular profile k₁[F] = w·exp(−g·t), t is the time since the inlet, w is k₁ times the inlet F density, g is the F decay rate constant, th is the dimensionless exposure at t, and bt is the SiH₃ fraction at t.
-/

open Real

namespace SihYieldInTheSuccessiveAbstraction

/-- At positive exposure x, the derivative of the SiH₃ fraction (exp(−x) − exp(−q·x))/(q − 1) with respect to x equals the SiH₄ fraction exp(−x) minus q times the SiH₃ fraction. -/
theorem silyl_fraction_satisfies_rate_equation_in_exposure (q x : ℝ) (hq : 0 < q) (hx : 0 < x) (hne : q - 1 ≠ 0) :
    deriv (fun x ↦ (exp (-x) - exp ((-q) * x)) / (q - 1)) x = exp (-x) - q * (exp (-x) - exp ((-q) * x)) / (q - 1) := by
  have hder : HasDerivAt (fun x ↦ (exp (-x) - exp ((-q) * x)) / (q - 1)) _ x :=
    ((hasDerivAt_id' _).fun_neg.exp.fun_sub ((hasDerivAt_id' _).const_mul (-q)).exp).div_const (q - 1)
  rw [hder.deriv]
  field_simp
  ring

/-- For an exponentially decaying F density, with exposure th = w·(1 − exp(−g·t))/g and positive w, g and t, the time derivative of the SiH₃ fraction bt equals w·exp(−g·t)·(exp(−th) − q·bt). -/
theorem silyl_fraction_satisfies_rate_equation_for_exponential_fluorine_decay (q t g w th bt : ℝ) (hq : 0 < q) (ht : 0 < t) (hg : 0 < g) (hw : 0 < w) (hne : q - 1 ≠ 0)
    (eth : th = w * (1 - exp ((-g) * t)) / g)
    (ebt : bt = (exp (-th) - exp ((-q) * th)) / (q - 1)) :
    deriv (fun t ↦ (exp (-(w * (1 - exp ((-g) * t)) / g)) - exp ((-q) * (w * (1 - exp ((-g) * t)) / g))) / (q - 1)) t = w * exp ((-g) * t) * (exp (-th) - q * bt) := by
  subst ebt eth
  have hder : HasDerivAt (fun t ↦ (exp (-(w * (1 - exp ((-g) * t)) / g)) - exp ((-q) * (w * (1 - exp ((-g) * t)) / g))) / (q - 1)) _ t :=
    ((((((hasDerivAt_id' _).const_mul (-g)).exp.const_sub 1).const_mul w).div_const g).fun_neg.exp.fun_sub ((((((hasDerivAt_id' _).const_mul (-g)).exp.const_sub 1).const_mul w).div_const g).const_mul (-q)).exp).div_const (q - 1)
  rw [hder.deriv]
  field_simp
  ring

/-- The logarithm of the peak SiH₃ yield, −q·ln q/(q − 1), has the derivative −(q − 1 − ln q)/(q − 1)² with respect to the ratio q of the rate coefficients. -/
theorem derivative_of_log_peak_yield_in_rate_ratio (q : ℝ) (hq : 0 < q) (hne : q - 1 ≠ 0) (hne1 : (q - 1) ^ 2 ≠ 0) :
    deriv (fun q ↦ (-q) * log q / (q - 1)) q = (-(q - 1 - log q)) / (q - 1) ^ 2 := by
  have hder : HasDerivAt (fun q ↦ (-q) * log q / (q - 1)) _ q :=
    ((hasDerivAt_id' _).fun_neg.fun_mul ((hasDerivAt_id' _).log (by positivity))).fun_div ((hasDerivAt_id' _).sub_const 1) hne
  rw [hder.deriv]
  field_simp
  ring

end SihYieldInTheSuccessiveAbstraction
